import Mathlib

/-!
# Steady surface concentration of Cu⁺ on a copper electrode

A copper electrode reacts through two one-electron steps, Cu²⁺/Cu⁺ and Cu⁺/Cu, with exchange current densities i₁ and i₂ respectively and a common symmetry factor. Rates are first order, surface Cu²⁺ stays at its equilibrium concentration, the metal has unit activity, and no Cu⁺ is otherwise lost. In the steady state both steps carry equal currents, so the ratio of the surface Cu⁺ concentration to its equilibrium value is X = (i₁ + i₂·exp(f))/(i₂ + i₁·exp(f)). The theorems take this formula as given. Here f = Fη/(RT), with overpotential η (positive for dissolution), Faraday constant F, gas constant R and temperature T.

In the first three theorems, p = i₁/i₂ and w = exp(f), so the ratio reads (p + w)/(1 + p·w). In the last theorem, p = i₁ and q = i₂.
-/

open Real

namespace SteadySurfaceConcentrationOfCuOn

/-- The steady Cu⁺ concentration ratio minus p = i₁/i₂ equals w(1 − p²)/(1 + p·w). -/
theorem cuprous_ratio_minus_exchange_current_ratio (p w : ℝ) (hp : 0 < p) (hw : 0 < w) :
    (p + w) / (1 + p * w) - p = w * (1 - p ^ 2) / (1 + p * w) := by
  field_simp
  ring

/-- The inverse exchange current ratio 1/p = i₂/i₁ minus the steady Cu⁺ concentration ratio equals (1 − p²)/(p(1 + p·w)). -/
theorem inverse_exchange_current_ratio_minus_cuprous_ratio (p w : ℝ) (hp : 0 < p) (hw : 0 < w) :
    1 / p - (p + w) / (1 + p * w) = (1 - p ^ 2) / (p * (1 + p * w)) := by
  field_simp
  ring

/-- At fixed p = i₁/i₂, the derivative of the steady Cu⁺ concentration ratio with respect to w = exp(Fη/(RT)) is (1 − p²)/(1 + p·w)². -/
theorem deriv_cuprous_ratio_wrt_exp_reduced_overpotential (p w : ℝ) (hp : 0 < p) (hw : 0 < w) :
    deriv (fun w ↦ (p + w) / (1 + p * w)) w = (1 - p ^ 2) / (1 + p * w) ^ 2 := by
  have hder : HasDerivAt (fun w ↦ (p + w) / (1 + p * w)) _ w :=
    ((hasDerivAt_id' _).const_add p).fun_div (((hasDerivAt_id' _).const_mul p).const_add 1) (by positivity)
  rw [hder.deriv]
  ring

/-- For positive exchange current densities p and q, the steady Cu⁺ concentration ratio X at the reduced overpotential f, multiplied by the ratio at −f, equals 1. -/
theorem cuprous_ratios_at_opposite_overpotentials_multiply_to_one (p q f X : ℝ) (hp : 0 < p) (hq : 0 < q) (eX : X = (p + q * exp f) / (q + p * exp f)) :
    X * ((p + q * exp (-f)) / (q + p * exp (-f))) = 1 := by
  subst eX
  simp only [Real.exp_add, Real.exp_sub, Real.exp_neg]
  field_simp
  ring

end SteadySurfaceConcentrationOfCuOn
